import Mathlib

/-!
# Charge-mode rotation in a four-channel carbon nanotube

A metallic carbon nanotube is modelled with N = 4 channels (two valleys times two spins), linear dispersion with velocity v, and a short-range repulsion V₀ acting on the total density. The repulsion mixes right- and left-moving quanta of the total density mode. A rotation to new quanta, b_R = chb·b̃_R − shb·b̃_L† and the same with R and L exchanged, removes the mixing.

Here kk is the charge parameter K = [1 + N V₀/(πħv)]^(−1/2), taken as positive. The coefficients are chb = cosh χ and shb = sinh χ, where the rotation parameter χ is fixed by e^(−2χ) = K; the premises give both written out in terms of √K.
-/

open Real

namespace ChargeModeRotationInAFour

/-- The squares of the two rotation coefficients, cosh χ and sinh χ, differ by exactly 1. -/
theorem rotation_coeffs_sq_sub_sq_eq_one (kk chb shb : ℝ) (hkk : 0 < kk) (echb : chb = (1 / √kk + √kk) / 2)
    (eshb : shb = (1 / √kk - √kk) / 2) :
    chb ^ 2 - shb ^ 2 = 1 := by
  subst eshb echb
  field_simp
  ring

/-- The squared coefficient with which the rotation mixes in the opposite mover is sinh²χ = (K + 1/K − 2)/4. -/
theorem sinh_sq_eq_of_charge_parameter (kk shb : ℝ) (hkk : 0 < kk) (eshb : shb = (1 / √kk - √kk) / 2) :
    shb ^ 2 = (kk + 1 / kk - 2) / 4 := by
  subst eshb
  field_simp
  rw [Real.sq_sqrt (by positivity)]
  ring

/-- The square of the sum of the two rotation coefficients, (cosh χ + sinh χ)², equals 1/K. -/
theorem sum_of_rotation_coeffs_sq_eq_inv_charge_parameter (kk chb shb : ℝ) (hkk : 0 < kk) (echb : chb = (1 / √kk + √kk) / 2)
    (eshb : shb = (1 / √kk - √kk) / 2) :
    (chb + shb) ^ 2 = 1 / kk := by
  subst eshb echb
  field_simp
  rw [Real.sq_sqrt (by positivity)]
  ring

end ChargeModeRotationInAFour
